import Mathlib

/-!
# Dundurs parameters of two joined elastic bodies

Two isotropic, linearly elastic bodies, 1 and 2, are joined along a plane. Their shear moduli are m1 and m2, their Poisson ratios n1 and n2. The deformation is plane strain, except where plane stress is named. In plane strain, q1 = 3 − 4·n1 and q2 = 3 − 4·n2, and the Dundurs parameters are

al = α = [m1(q2 + 1) − m2(q1 + 1)] / [m1(q2 + 1) + m2(q1 + 1)],
be = β = [m1(q2 − 1) − m2(q1 − 1)] / [m1(q2 + 1) + m2(q1 + 1)].

Where the Poisson ratios have fixed values, these fractions are written out with the numbers inserted. For plane stress, alp and bep are α and β with (3 − ν)/(1 + ν) in place of 3 − 4ν, where ν is the Poisson ratio of the body.

For a sinusoidal surface load of wavenumber k, d1 and d2 are the direct compliances of the bodies as half-planes: surface displacement per applied traction in the same direction.
-/

open Real

namespace DundursParametersOfTwoJoinedElastic

/-- In plane strain, β is given by α and the two Poisson ratios, without the shear moduli appearing separately. -/
theorem beta_from_alpha_and_poisson_ratios (m1 m2 n1 n2 q1 q2 al be : ℝ) (hm1 : 0 < m1) (hm2 : 0 < m2) (hn1 : 0 < n1) (hn2 : 0 < n2)
    (hne : m1 * (q2 + 1) + m2 * (q1 + 1) ≠ 0) (hne1 : 2 * (1 - n2) ≠ 0)
    (hne2 : 2 * (1 - n1) ≠ 0) (eq1 : q1 = 3 - 4 * n1) (eq2 : q2 = 3 - 4 * n2)
    (eal : al = (m1 * (q2 + 1) - m2 * (q1 + 1)) / (m1 * (q2 + 1) + m2 * (q1 + 1)))
    (ebe : be = (m1 * (q2 - 1) - m2 * (q1 - 1)) / (m1 * (q2 + 1) + m2 * (q1 + 1))) :
    be = (1 + al) / 2 * (1 - 2 * n2) / (2 * (1 - n2)) - (1 - al) / 2 * (1 - 2 * n1) / (2 * (1 - n1)) := by
  subst ebe eal eq2 eq1
  grind

/-- In plane strain, with Poisson ratio 1/2 in body 1 and 0 in body 2, β equals (1 + α)/4. -/
theorem beta_eq_one_add_alpha_div_four (m1 m2 : ℝ) (hm1 : 0 < m1) (hm2 : 0 < m2)
    (hne : m1 * (3 - 4 * 0 + 1) + m2 * (3 - 4 * (1 / 2) + 1) ≠ 0) :
    (m1 * (3 - 4 * 0 - 1) - m2 * (3 - 4 * (1 / 2) - 1)) / (m1 * (3 - 4 * 0 + 1) + m2 * (3 - 4 * (1 / 2) + 1)) = (1 + (m1 * (3 - 4 * 0 + 1) - m2 * (3 - 4 * (1 / 2) + 1)) / (m1 * (3 - 4 * 0 + 1) + m2 * (3 - 4 * (1 / 2) + 1))) / 4 := by
  field_simp
  ring

/-- In plane strain, with Poisson ratio 0 in body 1 and 1/2 in body 2, β equals (α − 1)/4. -/
theorem beta_eq_alpha_sub_one_div_four (m1 m2 : ℝ) (hm1 : 0 < m1) (hm2 : 0 < m2)
    (hne : m1 * (3 - 4 * (1 / 2) + 1) + m2 * (3 - 4 * 0 + 1) ≠ 0) :
    (m1 * (3 - 4 * (1 / 2) - 1) - m2 * (3 - 4 * 0 - 1)) / (m1 * (3 - 4 * (1 / 2) + 1) + m2 * (3 - 4 * 0 + 1)) = ((m1 * (3 - 4 * (1 / 2) + 1) - m2 * (3 - 4 * 0 + 1)) / (m1 * (3 - 4 * (1 / 2) + 1) + m2 * (3 - 4 * 0 + 1)) - 1) / 4 := by
  field_simp
  ring

/-- The difference of the direct compliances, body 2 minus body 1, divided by their sum equals α. -/
theorem direct_compliance_contrast_eq_alpha (m1 m2 k n1 n2 q1 q2 al d1 d2 : ℝ) (hm1 : 0 < m1) (hm2 : 0 < m2) (hk : 0 < k)
    (hn1 : 0 < n1) (hn2 : 0 < n2) (hne : m1 * (q2 + 1) + m2 * (q1 + 1) ≠ 0)
    (hne1 : d1 + d2 ≠ 0) (eq1 : q1 = 3 - 4 * n1) (eq2 : q2 = 3 - 4 * n2)
    (eal : al = (m1 * (q2 + 1) - m2 * (q1 + 1)) / (m1 * (q2 + 1) + m2 * (q1 + 1)))
    (ed1 : d1 = (q1 + 1) / (4 * m1 * k)) (ed2 : d2 = (q2 + 1) / (4 * m2 * k)) :
    (d2 - d1) / (d1 + d2) = al := by
  subst ed2 ed1 eal eq2 eq1
  field_simp
  ring

/-- In plane strain, with Poisson ratio 1/2 in body 1 and −1 in body 2, β equals 3(1 + α)/8. -/
theorem beta_at_poisson_ratios_half_and_neg_one (m1 m2 : ℝ) (hm1 : 0 < m1) (hm2 : 0 < m2)
    (hne : m1 * (3 - 4 * (-1) + 1) + m2 * (3 - 4 * (1 / 2) + 1) ≠ 0) :
    (m1 * (3 - 4 * (-1) - 1) - m2 * (3 - 4 * (1 / 2) - 1)) / (m1 * (3 - 4 * (-1) + 1) + m2 * (3 - 4 * (1 / 2) + 1)) = 3 * (1 + (m1 * (3 - 4 * (-1) + 1) - m2 * (3 - 4 * (1 / 2) + 1)) / (m1 * (3 - 4 * (-1) + 1) + m2 * (3 - 4 * (1 / 2) + 1))) / 8 := by
  field_simp
  ring

/-- In plane stress, with Poisson ratio 1/2 in body 1 and 0 in body 2, β equals (3α + 1)/8. -/
theorem plane_stress_beta_at_poisson_ratios_half_and_zero (m1 m2 alp bep : ℝ) (hm1 : 0 < m1) (hm2 : 0 < m2)
    (ealp : alp = (4 * m1 - 8 * m2 / 3) / (4 * m1 + 8 * m2 / 3))
    (ebep : bep = (2 * m1 - 2 * m2 / 3) / (4 * m1 + 8 * m2 / 3)) :
    bep = (3 * alp + 1) / 8 := by
  subst ebep ealp
  field_simp
  ring

end DundursParametersOfTwoJoinedElastic
